# Self-trapping of a fully localized start in the two-mode Gross–Pitaevskii equation for $U>4J>0$

In the two-mode mean-field model of a symmetric double well, a condensate placed entirely in the first well holds more population there than in the second at every time if the interaction parameter $U$, the pair energy times the particle number, exceeds four times the tunnelling amplitude $J>0$. With $\hbar=1$ and amplitudes $a,b$ for the two wells, the model reads

$$i a'=-Jb+U|a|^2a,\qquad i b'=-Ja+U|b|^2b,\qquad a(0)=1,\quad b(0)=0,$$

and the claim is $|b(t)|^2<|a(t)|^2$ for all real $t$.

## Two wells, two amplitudes

```lean
import Mathlib

open Complex ComplexConjugate

namespace DimerSelfTrapping

noncomputable section
```

The amplitudes are functions `a b : ℝ → ℂ`. The predicate `IsDimerSolution J U a b` says that both are differentiable at every real time, negative times included, with the derivatives that the equation prescribes. That such a pair exists is assumed, not derived. With unit total population, $U$ is the interaction energy of one pair of particles in the same well multiplied by the particle number.

Two approximations lie between a real condensate and this model: each well is described by a single spatial mode, and the many-particle state is replaced by two classical amplitudes. The theorems take both for granted.

```lean
/-- The two-mode Gross-Pitaevskii equation `i a' = -J b + U |a|² a`, `i b' = -J a + U |b|² b`,
solved for the derivatives and required at every real time. -/
structure IsDimerSolution (J U : ℝ) (a b : ℝ → ℂ) : Prop where
  left : ∀ t, HasDerivAt a (-I * (-(J : ℂ) * b t + (U : ℂ) * ((‖a t‖ ^ 2 : ℝ) : ℂ) * a t)) t
  right : ∀ t, HasDerivAt b (-I * (-(J : ℂ) * a t + (U : ℂ) * ((‖b t‖ ^ 2 : ℝ) : ℂ) * b t)) t
```

Four quantities are needed. The total population is $N=|a|^2+|b|^2$.

```lean
/-- Total population of the two modes. -/
def population (a b : ℂ) : ℝ := ‖a‖ ^ 2 + ‖b‖ ^ 2
```

The imbalance is $z=|a|^2-|b|^2$. Many texts use $z$ for the normalised ratio, which is $z/N$ here.

```lean
/-- Population imbalance between the two modes. -/
def imbalance (a b : ℂ) : ℝ := ‖a‖ ^ 2 - ‖b‖ ^ 2
```

The coherence is $c=\bar a b=x+iy$, with $x$ and $y$ real. It is an off-diagonal element of the one-body density matrix.

```lean
/-- Coherence between the two modes. -/
def coherence (a b : ℂ) : ℂ := conj a * b
```

The energy is $E=-2Jx+\tfrac U2(|a|^4+|b|^4)$.

```lean
/-- Mean-field energy: tunnelling plus on-site interaction. -/
def energy (J U : ℝ) (a b : ℂ) : ℝ :=
  -2 * J * (coherence a b).re + U / 2 * (‖a‖ ^ 4 + ‖b‖ ^ 4)
```

## (a) A continuous signal without zeros

Let $f:\mathbb R\to\mathbb R$ be continuous, with $f(0)>0$ and no zeros. Show that

$$f(t)>0\quad\text{for every real }t.$$

Suppose $f(t)\le 0$ for some $t$. Since $f(0)>0$, the intermediate value theorem gives a time $s$ with $f(s)=0$, which is excluded. The Lean proof is the same contradiction.

```lean
variable {J U : ℝ} {a b : ℝ → ℂ}

/-- A continuous real signal that is positive at time zero and never vanishes is always
positive. -/
theorem pos_of_no_zero {f : ℝ → ℝ} (hc : Continuous f) (h0 : 0 < f 0)
    (hne : ∀ t, f t ≠ 0) (t : ℝ) : 0 < f t := by
  by_contra h
  obtain ⟨s, hs⟩ := mem_range_of_exists_le_of_exists_ge hc ⟨t, not_lt.1 h⟩ ⟨0, h0.le⟩
  exact hne s hs
```

## (b) Equations of motion for populations and coherence

Show that

$$N'=0,\qquad z'=-4Jy,\qquad x'=-Uzy.$$

Solved for the derivatives, the equation reads $a'=iJb-iU|a|^2a$ and $b'=iJa-iU|b|^2b$. The interaction terms only turn phases, so

$$(|a|^2)'=2\,\mathrm{Re}(\bar a a')=2\,\mathrm{Re}(iJc)=-2Jy,\qquad (|b|^2)'=2\,\mathrm{Re}(iJ\bar c)=2Jy.$$

The sum and the difference give $N'$ and $z'$. For the coherence,

$$c'=\bar a'b+\bar a b'=(-iJ\bar b+iU|a|^2\bar a)b+\bar a(iJa-iU|b|^2b)=iJz+iUzc,$$

whose real part is $-Uzy$.

The name `bloch_equations` usually includes an equation for $y$ as well, which is not needed here. The Lean proof splits $a$ and $b$ into real and imaginary parts, applies the product rule, and lets `ring` compare the resulting polynomials.

```lean
/-- Equations of motion for the population, the imbalance and the real part of the
coherence. -/
theorem bloch_equations (h : IsDimerSolution J U a b) (t : ℝ) :
    HasDerivAt (fun s => population (a s) (b s)) 0 t ∧
    HasDerivAt (fun s => imbalance (a s) (b s)) (-4 * J * (coherence (a t) (b t)).im) t ∧
    HasDerivAt (fun s => (coherence (a s) (b s)).re)
      (-U * imbalance (a t) (b t) * (coherence (a t) (b t)).im) t := by
  have re' : ∀ {f : ℝ → ℂ} {f' : ℂ}, HasDerivAt f f' t →
      HasDerivAt (fun s => (f s).re) f'.re t :=
    fun hf => Complex.reCLM.hasFDerivAt.comp_hasDerivAt t hf
  have im' : ∀ {f : ℝ → ℂ} {f' : ℂ}, HasDerivAt f f' t →
      HasDerivAt (fun s => (f s).im) f'.im t :=
    fun hf => Complex.imCLM.hasFDerivAt.comp_hasDerivAt t hf
  have hp := re' (h.left t)
  have hq := im' (h.left t)
  have hr := re' (h.right t)
  have hs := im' (h.right t)
  -- write everything in real and imaginary parts
  have eN : (fun s => population (a s) (b s)) = fun s =>
      ((a s).re * (a s).re + (a s).im * (a s).im) +
      ((b s).re * (b s).re + (b s).im * (b s).im) := by
    funext s; simp only [population, Complex.sq_norm, normSq_apply]
  have eZ : (fun s => imbalance (a s) (b s)) = fun s =>
      ((a s).re * (a s).re + (a s).im * (a s).im) -
      ((b s).re * (b s).re + (b s).im * (b s).im) := by
    funext s; simp only [imbalance, Complex.sq_norm, normSq_apply]
  have eX : (fun s => (coherence (a s) (b s)).re) = fun s =>
      (a s).re * (b s).re + (a s).im * (b s).im := by
    funext s; simp only [coherence, mul_re, conj_re, conj_im]; ring
  rw [eN, eZ, eX]
  refine ⟨(((hp.fun_mul hp).fun_add (hq.fun_mul hq)).fun_add
      ((hr.fun_mul hr).fun_add (hs.fun_mul hs))).congr_deriv ?_,
    (((hp.fun_mul hp).fun_add (hq.fun_mul hq)).fun_sub
      ((hr.fun_mul hr).fun_add (hs.fun_mul hs))).congr_deriv ?_,
    ((hp.fun_mul hr).fun_add (hq.fun_mul hs)).congr_deriv ?_⟩ <;>
  · simp only [imbalance, coherence, Complex.sq_norm, normSq_apply, mul_re, mul_im, add_re,
      add_im, neg_re, neg_im, I_re, I_im, ofReal_re, ofReal_im, conj_re, conj_im]
    ring
```

## (c) The energy as a function of $x$, $N$ and $z$

Show that

$$E=-2Jx+\frac U4\,(N^2+z^2).$$

Since $N^2+z^2=(|a|^2+|b|^2)^2+(|a|^2-|b|^2)^2=2(|a|^4+|b|^4)$, the interaction term $\tfrac U2(|a|^4+|b|^4)$ equals $\tfrac U4(N^2+z^2)$.

```lean
/-- The energy in terms of coherence, population and imbalance. -/
theorem energy_eq (J U : ℝ) (a b : ℂ) : energy J U a b = -2 * J * (coherence a b).re +
    U / 4 * (population a b * population a b + imbalance a b * imbalance a b) := by
  simp only [energy, population, imbalance]; ring
```

## (d) Two conserved quantities

Show that for every $t$

$$N(t)=N(0),\qquad E(t)=E(0).$$

The first follows from $N'=0$. For the second, differentiate the expression in (c) and insert (b):

$$E'=-2J(-Uzy)+\frac U4\cdot 2z(-4Jy)=2JUzy-2JUzy=0.$$

In Lean, `hE` is this derivative, and `is_const_of_deriv_eq_zero` turns a vanishing derivative into a constant function.

A mistake is easy here: writing the interaction energy as $U(|a|^4+|b|^4)$, without the factor $\tfrac12$. The two terms of $E'$ then no longer cancel, and the argument below would give the false threshold $2J$.

```lean
/-- Population and energy are conserved along every solution of the two-mode equation. -/
theorem conserved (h : IsDimerSolution J U a b) (t : ℝ) :
    population (a t) (b t) = population (a 0) (b 0) ∧
    energy J U (a t) (b t) = energy J U (a 0) (b 0) := by
  have hE : ∀ s, HasDerivAt (fun r => energy J U (a r) (b r)) 0 s := by
    intro s
    obtain ⟨hN, hz, hx⟩ := bloch_equations h s
    rw [funext fun r => energy_eq J U (a r) (b r)]
    exact ((hx.const_mul (-2 * J)).fun_add
      (((hN.fun_mul hN).fun_add (hz.fun_mul hz)).const_mul (U / 4))).congr_deriv (by ring)
  exact ⟨is_const_of_deriv_eq_zero (fun s => (bloch_equations h s).1.differentiableAt)
      (fun s => (bloch_equations h s).1.deriv) t 0,
    is_const_of_deriv_eq_zero (fun s => (hE s).differentiableAt) (fun s => (hE s).deriv) t 0⟩
```

## (e) The length of the Bloch vector

Show that

$$z^2+4x^2+4y^2=N^2.$$

Since $x^2+y^2=|\bar a b|^2=|a|^2|b|^2$, the left side is $(|a|^2-|b|^2)^2+4|a|^2|b|^2=(|a|^2+|b|^2)^2$. This is an identity for any two complex numbers and uses no dynamics.

```lean
/-- Imbalance and twice the coherence form a vector whose length is the population. -/
theorem bloch_sphere (a b : ℂ) :
    imbalance a b ^ 2 + 4 * (coherence a b).re ^ 2 + 4 * (coherence a b).im ^ 2
      = population a b ^ 2 := by
  simp only [imbalance, population, coherence, Complex.sq_norm, normSq_apply, mul_re, mul_im,
    conj_re, conj_im]
  ring
```

## (f) Too much energy for equal populations

Let $z(0)>0$, with $J$ of any sign. Show that

$$E(0)>\frac U4N(0)^2+|J|\,N(0)\quad\Longrightarrow\quad z(t)>0\ \text{ for every real }t.$$

Suppose $z(s)=0$ at some time $s$. By (e), $4x^2\le N^2$, hence $|2x|\le N$ at that time. By (c),

$$E(s)=-2Jx+\frac U4N^2\le |J|\,N+\frac U4N^2 .$$

By (d), $N$ and $E$ have their initial values, so this contradicts the assumption. Therefore $z$ has no zero. It is continuous because it is differentiable, and (a) finishes the argument. The theorem doesn't restrict the sign of $U$, but its energy condition can be met only for repulsive interaction, $U>0$: if $U\le0$, (c) and (e) give $E\le|J|\,N+\tfrac U4N^2$ for any two amplitudes.

In Lean, `hsq` and `hx` are the bound on $2x$, `h1` and `h2` bound the tunnelling energy, and `linarith` finds the contradiction.

```lean
/-- Energy criterion for a solution of the two-mode equation: if the first mode is initially the
fuller one and the energy exceeds `U N² / 4 + |J| N`, with `N` the population, then the first mode
is the fuller one at all times. -/
theorem trapped_of_energy (h : IsDimerSolution J U a b) (h0 : 0 < imbalance (a 0) (b 0))
    (hE : U / 4 * population (a 0) (b 0) ^ 2 + |J| * population (a 0) (b 0)
      < energy J U (a 0) (b 0)) (t : ℝ) : 0 < imbalance (a t) (b t) := by
  refine pos_of_no_zero (f := fun s => imbalance (a s) (b s))
    (continuous_iff_continuousAt.2 fun s => (bloch_equations h s).2.1.continuousAt) h0 ?_ t
  intro s hs
  have hs' : imbalance (a s) (b s) = 0 := hs
  obtain ⟨hN, hC⟩ := conserved h s
  have e := energy_eq J U (a s) (b s)
  have sph := bloch_sphere (a s) (b s)
  have hpos : 0 ≤ population (a s) (b s) := by unfold population; positivity
  rw [hs'] at e sph
  -- the tunnelling energy is at most |J| N
  have hsq : (2 * (coherence (a s) (b s)).re) ^ 2 ≤ population (a s) (b s) ^ 2 := by
    nlinarith [sq_nonneg (coherence (a s) (b s)).im]
  have hx := abs_le_of_sq_le_sq hsq hpos
  have h1 := neg_abs_le (J * (2 * (coherence (a s) (b s)).re))
  have h2 := mul_le_mul_of_nonneg_left hx (abs_nonneg J)
  rw [abs_mul] at h1
  rw [hN] at e h2
  linarith
```

## (g) The localized start

Let $a(0)=1$, $b(0)=0$, $J>0$ and $U>4J$. Show that

$$|b(t)|^2<|a(t)|^2\quad\text{for every real }t.$$

Initially $N=1$, $z=1$, $c=0$ and $E=U/2$. The condition in (f) becomes

$$\frac U2>\frac U4+J,$$

which is $U>4J$. Hence $z(t)>0$, which is the claim. The Lean proof computes the initial values as `p0` and `e0` and applies `trapped_of_energy`.

```lean
/-- Self-trapping: if a solution of the two-mode equation has `a(0) = 1` and `b(0) = 0`, with
`J > 0` and `U > 4J`, then the first mode holds more population than the second at every time. -/
theorem self_trapping (h : IsDimerSolution J U a b) (ha : a 0 = 1) (hb : b 0 = 0)
    (hJ : 0 < J) (hU : 4 * J < U) (t : ℝ) : ‖b t‖ ^ 2 < ‖a t‖ ^ 2 := by
  have p0 : population (a 0) (b 0) = 1 := by simp [population, ha, hb]
  have e0 : energy J U (a 0) (b 0) = U / 2 := by simp [energy, coherence, ha, hb]
  refine sub_pos.1 (trapped_of_energy h (by simp [imbalance, ha, hb]) ?_ t)
  rw [p0, e0, abs_of_pos hJ]
  linarith
```

## (h) How much imbalance remains

Under the same conditions, show that

$$z(t)\ge\sqrt{1-\left(\frac{4J}{U}\right)^2}.$$

With $N=1$ and $E=U/2$, (c) gives $-2Jx+\tfrac U4(1+z^2)=\tfrac U2$, that is,

$$8Jx=-U(1-z^2).$$

Put $m=1-z^2$. By (e), $4x^2\le m$, so $m\ge0$. Squaring the energy relation gives

$$U^2m^2=64J^2x^2\le 16J^2m .$$

If $m>0$, division by $m$ gives $U^2m\le16J^2$; if $m=0$, this holds anyway. In both cases $z^2\ge1-(4J/U)^2$. Since $z>0$ by (g), the root may be taken.

Lean avoids the division in `key`: it assumes $U^2m>16J^2$, deduces $m>0$, and multiplies the two strict inequalities to contradict the squared relation. For a numerical propagator of this two-mode mean-field equation, started under these conditions, a computed imbalance that falls below the bound by more than the discretisation and rounding error points to a mistake in the program.

```lean
/-- For a solution of the two-mode equation with `a(0) = 1`, `b(0) = 0`, `J > 0` and `U > 4J`, the
imbalance never falls below `√(1 - (4J/U)²)`. -/
theorem self_trapping_bound (h : IsDimerSolution J U a b) (ha : a 0 = 1) (hb : b 0 = 0)
    (hJ : 0 < J) (hU : 4 * J < U) (t : ℝ) :
    √(1 - (4 * J / U) ^ 2) ≤ imbalance (a t) (b t) := by
  have hz : 0 < imbalance (a t) (b t) := sub_pos.2 (self_trapping h ha hb hJ hU t)
  have hU0 : 0 < U := by linarith
  obtain ⟨hN, hE⟩ := conserved h t
  have p0 : population (a 0) (b 0) = 1 := by simp [population, ha, hb]
  have e0 : energy J U (a 0) (b 0) = U / 2 := by simp [energy, coherence, ha, hb]
  have sph := bloch_sphere (a t) (b t)
  rw [energy_eq, hN, p0, e0] at hE
  rw [hN, p0] at sph
  set z := imbalance (a t) (b t)
  set x := (coherence (a t) (b t)).re
  -- energy conservation fixes x, and the Bloch sphere limits it
  have h1 : 8 * J * x = -U * (1 - z ^ 2) := by linarith
  have hsq : U ^ 2 * (1 - z ^ 2) ^ 2 = 64 * J ^ 2 * x ^ 2 := by
    linear_combination (-(8 * J * x) + U * (1 - z ^ 2)) * h1
  have hxm : 4 * x ^ 2 ≤ 1 - z ^ 2 := by
    nlinarith [sq_nonneg (coherence (a t) (b t)).im]
  have hle := mul_le_mul_of_nonneg_left hxm (by positivity : 0 ≤ 16 * J ^ 2)
  have key : (1 - z ^ 2) * U ^ 2 ≤ (4 * J) ^ 2 := by
    by_contra hcon
    have hlt := not_le.1 hcon
    have hm : 0 < 1 - z ^ 2 :=
      pos_of_mul_pos_left (lt_trans (by positivity) hlt) (sq_nonneg U)
    have := mul_pos hm (sub_pos.2 hlt)
    linarith
  refine Real.sqrt_le_iff.2 ⟨hz.le, ?_⟩
  rw [div_pow, sub_le_comm, le_div_iff₀ (by positivity)]
  exact key

end

end DimerSelfTrapping
```

```lean
#print axioms DimerSelfTrapping.self_trapping
#print axioms DimerSelfTrapping.self_trapping_bound
```

```
'DimerSelfTrapping.self_trapping' depends on axioms: [propext, Classical.choice, Quot.sound]
'DimerSelfTrapping.self_trapping_bound' depends on axioms: [propext, Classical.choice, Quot.sound]
```

## From no interaction to weak tunnelling

At $U=0$ the localized start gives $z(t)=\cos(2Jt)$. The populations are equal at $t=\pi/(4J)$, so the conclusion of (g) fails if $U$ is left unrestricted.

At $U=4J$, integrating the equations of motion gives $z(t)=1/\cosh(2Jt)$. This limiting case is a supplement to the checked statements. The first well still holds more at every finite time, but the imbalance tends to zero, in agreement with the bound in (h), whose right side tends to zero as $U$ decreases to $4J$.

In the opposite limit, $J/U\to0$, the bound tends to $1$ and the population stays almost entirely in the first well.
